import Mathlib

/-!
# Electrode potential and formal potential of a metal electrode in specific ion interaction theory

A metal electrode Mᶻ⁺/M (charge number z) and a standard hydrogen electrode are each at equilibrium. With one univalent anion X, the model gives log₁₀γ = −z²·D0 + eM·x for Mᶻ⁺, where D0 = Ah√x/(1+Bh√x) with Debye–Hückel constants Ah, Bh. x is the ionic strength, equated with X's molality in interaction terms; eM, eH are decadic interaction coefficients of Mᶻ⁺, H⁺ with X. Molalities are relative to 1 mol/kg: nX is X's, nM the metal ion's (alongside w, solvent mass times 1 mol/kg, nM is its amount). th = RT; f is Faraday's constant; la = ln(activity of Mᶻ⁺); muI, muM, muH2, muH are standard chemical potentials of Mᶻ⁺, M, H₂, H⁺; Ez is the standard potential. At the metal and hydrogen electrodes respectively, ps, pl are inner solution potentials and eR, eL electron electrochemical potentials. All variables except Ez, eL, eR are assumed positive.
-/

open Real

namespace ElectrodePotentialAndFormalPotentialOf

/-- Given the equilibrium expressions for eR and eL and the expression for Ez in standard chemical potentials, the electrode potential −(eR − eL)/f equals Ez plus the Nernst term th·la/(z·f) plus the junction difference ps − pl. The standard chemical potentials, the inner potentials and la are taken positive. -/
theorem electrode_potential_from_electron_equilibria (z th f muI muM muH2 muH la ps pl Ez eL eR : ℝ) (hz : 0 < z) (hth : 0 < th) (hf : 0 < f)
    (hmuI : 0 < muI) (hmuM : 0 < muM) (hmuH2 : 0 < muH2) (hmuH : 0 < muH) (hla : 0 < la)
    (hps : 0 < ps) (hpl : 0 < pl) (eEz : Ez = (muI - muM + z * (muH2 / 2 - muH)) / (z * f))
    (eeL : eL = muH2 / 2 - muH - f * pl) (eeR : eR = (muM - muI - th * la) / z - f * ps) :
    (-(eR - eL)) / f = Ez + th * la / (z * f) + ps - pl := by
  subst eeR eeL eEz
  field_simp
  ring

/-- At fixed solvent mass, the derivative of the ideal Gibbs energy term nM·ln(nM/w) − nM (in units of RT) with respect to the amount nM is ln(nM/w), the logarithm of the molality. -/
theorem ideal_gibbs_term_derivative_eq_log_molality (w nM : ℝ) (hw : 0 < w) (hnM : 0 < nM) :
    deriv (fun nM ↦ nM * log (nM / w) - nM) nM = log (nM / w) := by
  have hder : HasDerivAt (fun nM ↦ nM * log (nM / w) - nM) _ nM :=
    ((hasDerivAt_id' _).fun_mul (((hasDerivAt_id' _).div_const w).log (by positivity))).fun_sub (hasDerivAt_id' _)
  rw [hder.deriv]
  field_simp
  ring

/-- For the long-range excess Gibbs function g(x) = −(4·ln10·Ah/Bh³)·[ln(1 + Bh√x) − Bh√x + Bh²x/2], z²/2 times its derivative with respect to the ionic strength x equals −z²·ln10·Ah√x/(1 + Bh√x), the long-range part of ln γ. -/
theorem long_range_gibbs_derivative_gives_debye_huckel_term (z x Ah Bh : ℝ) (hz : 0 < z) (hx : 0 < x) (hAh : 0 < Ah) (hBh : 0 < Bh) :
    z ^ 2 * deriv (fun x ↦ (-4) * log 10 * Ah / Bh ^ 3 * (log (1 + Bh * √x) - Bh * √x + Bh ^ 2 * x / 2)) x / 2 = (-z ^ 2) * log 10 * Ah * √x / (1 + Bh * √x) := by
  have hder : HasDerivAt (fun x ↦ (-4) * log 10 * Ah / Bh ^ 3 * (log (1 + Bh * √x) - Bh * √x + Bh ^ 2 * x / 2)) _ x :=
    (((((((hasDerivAt_id' _).sqrt (by positivity)).const_mul Bh).const_add 1).log (by positivity)).fun_sub (((hasDerivAt_id' _).sqrt (by positivity)).const_mul Bh)).fun_add (((hasDerivAt_id' _).const_mul (Bh ^ 2)).div_const 2)).const_mul ((-4) * log 10 * Ah / Bh ^ 3)
  rw [hder.deriv]
  field_simp
  ring

/-- With the metal ion at molality nM, a univalent anion at nX and a univalent background cation at nX − z·nM, the ionic strength equals nX + z(z − 1)·nM/2. -/
theorem ionic_strength_with_univalent_background_salt (z nM nX : ℝ) (hz : 0 < z) (hnM : 0 < nM) (hnX : 0 < nX) :
    (z ^ 2 * nM + (nX - z * nM) + nX) / 2 = nX + z * (z - 1) * nM / 2 := by
  ring

/-- For positive eM, the derivative of log₁₀γ = eM·x − z²·Ah√x/(1 + Bh√x) with respect to the bath molality x is eM − z²·Ah/[2√x·(1 + Bh√x)²]. -/
theorem log_activity_coefficient_derivative_in_bath_molality (z x Ah Bh eM : ℝ) (hz : 0 < z) (hx : 0 < x) (hAh : 0 < Ah) (hBh : 0 < Bh) (heM : 0 < eM) :
    deriv (fun x ↦ eM * x - z ^ 2 * Ah * √x / (1 + Bh * √x)) x = eM - z ^ 2 * Ah / (2 * √x * (1 + Bh * √x) ^ 2) := by
  have hder : HasDerivAt (fun x ↦ eM * x - z ^ 2 * Ah * √x / (1 + Bh * √x)) _ x :=
    ((hasDerivAt_id' _).const_mul eM).fun_sub ((((hasDerivAt_id' _).sqrt (by positivity)).const_mul (z ^ 2 * Ah)).fun_div ((((hasDerivAt_id' _).sqrt (by positivity)).const_mul Bh).const_add 1) (by positivity))
  rw [hder.deriv]
  field_simp
  ring

/-- For Mᶻ⁺ and H⁺ in the same bath, with log₁₀γ_M = −z²·D0 + eM·x, log₁₀γ_H = −D0 + eH·x and positive eM and eH, the combination (1/z)·log₁₀γ_M − log₁₀γ_H equals −(z − 1)·D0 + (eM/z − eH)·x. -/
theorem activity_terms_with_hydrogen_electrode_in_same_bath (z x eM eH D0 : ℝ) (hz : 0 < z) (hx : 0 < x) (heM : 0 < eM) (heH : 0 < eH) (hD0 : 0 < D0) :
    ((-z ^ 2) * D0 + eM * x) / z - ((-D0) + eH * x) = (-(z - 1)) * D0 + (eM / z - eH) * x := by
  field_simp
  ring

end ElectrodePotentialAndFormalPotentialOf
